import Mathlib

/-!
# Sensitivity to the diffusion length in a triplet exciton film

Triplet excitons diffuse in one dimension through an organic semiconductor film, with a constant diffusion coefficient D and first-order decay with lifetime τ. One face captures every arriving exciton, the other blocks them all. LL is the diffusion length √(Dτ) and dd the film thickness. After a uniform pulse, the late signal decays with the time τ/(1 + B), where B = (π·LL/(2·dd))². In steady state, excitons created in a plane at distance s from the blocking face are captured with probability cosh(s/LL)/cosh(dd/LL). For two such planes in films of equal thickness, a and b are the distances from the blocking face, and cosh(a/LL)/cosh(b/LL) is the ratio of their captured fractions.
-/

open Real

namespace SensitivityToTheDiffusionLengthIn

/-- The factor 1 + B, which converts the late decay time into the exciton lifetime, has the logarithmic derivative 2B/(1 + B) with respect to ln LL at fixed film thickness. -/
theorem lifetime_factor_log_sensitivity_to_diffusion_length (dd LL : ℝ) (hdd : 0 < dd) (hLL : 0 < LL) :
    LL * deriv (fun LL ↦ log (1 + (π * LL / (2 * dd)) ^ 2)) LL = 2 * (π * LL / (2 * dd)) ^ 2 / (1 + (π * LL / (2 * dd)) ^ 2) := by
  have hder : HasDerivAt (fun LL ↦ log (1 + (π * LL / (2 * dd)) ^ 2)) _ LL :=
    (((((hasDerivAt_id' _).const_mul π).div_const (2 * dd)).fun_pow 2).const_add 1).log (by positivity)
  rw [hder.deriv]
  ring

/-- The ratio of the captured fractions for creation planes at distances a and b from the blocking face has the logarithmic derivative (b/LL) tanh(b/LL) − (a/LL) tanh(a/LL) with respect to ln LL, with both distances held fixed. -/
theorem capture_ratio_log_sensitivity_to_diffusion_length (a b LL : ℝ) (ha : 0 < a) (hb : 0 < b) (hLL : 0 < LL) :
    LL * deriv (fun LL ↦ log (cosh (a / LL) / cosh (b / LL))) LL = b / LL * tanh (b / LL) - a / LL * tanh (a / LL) := by
  have hder : HasDerivAt (fun LL ↦ log (cosh (a / LL) / cosh (b / LL))) _ LL :=
    (((hasDerivAt_const _ a).fun_div (hasDerivAt_id' _) (by positivity)).cosh.fun_div ((hasDerivAt_const _ b).fun_div (hasDerivAt_id' _) (by positivity)).cosh (by positivity)).log (by positivity)
  rw [hder.deriv]
  simp only [Real.sinh_eq, Real.cosh_eq, Real.tanh_eq_sinh_div_cosh]
  field_simp
  ring

end SensitivityToTheDiffusionLengthIn
